import Mathlib

/-!
# Mean square field of a nuclear spin layer at a shallow spin sensor

A point spin sensor lies at depth dd below a flat surface covered by a layer of thickness hh. The layer holds fixed, unpolarised, uncorrelated spin-1/2 nuclei with uniform number density ρ and gyromagnetic ratio γₙ. The static field makes the angle α with the surface normal, and Sa = sin²α. The precessing dipolar field along the static field has mean square B_rms² = (9/4)b² Σ sin²θ cos²θ/r⁶, where b = μ₀ħγₙ/(4π), r is the sensor–nucleus distance, and θ is the angle between that direction and the static field. Replacing the sum by an integral gives B_rms² = ρb²G(α)[1/dd³ − 1/(dd + hh)³]. The factor G(α) contains the angular integral of c³⟨cos²θ − cos⁴θ⟩ over c from 0 to 1, where c is the cosine of the angle to the normal and ⟨ ⟩ is the azimuthal average. This integral is taken as already evaluated, a polynomial in Sa.
-/

open Real

namespace MeanSquareFieldOfANuclear

/-- The evaluated angular integral, a polynomial in Sa = sin²α, multiplied by 2π from the azimuth, 1/3 from the radial integral and 9/4 from the dipolar sum, equals π(8 − 3Sa²)/128, which is G(α). -/
theorem angular_factor_closed_form (Sa : ℝ) (hSa : 0 < Sa) :
    2 * π * (1 / 3) * (9 / 4) * ((1 - Sa) / 6 + Sa / 24 - (1 - Sa) ^ 2 / 8 - Sa * (1 - Sa) / 8 - Sa ^ 2 / 64) = π * (8 - 3 * Sa ^ 2) / 128 := by
  ring

/-- At fixed positive depth dd, the derivative of the factor 1/dd³ − 1/(dd + hh)³ in B_rms² with respect to the positive layer thickness hh is 3/(dd + hh)⁴. -/
theorem layer_factor_derivative_in_thickness (dd hh : ℝ) (hdd : 0 < dd) (hhh : 0 < hh) :
    deriv (fun hh ↦ 1 / dd ^ 3 - 1 / (dd + hh) ^ 3) hh = 3 / (dd + hh) ^ 4 := by
  have hder : HasDerivAt (fun hh ↦ 1 / dd ^ 3 - 1 / (dd + hh) ^ 3) _ hh :=
    ((hasDerivAt_const _ 1).fun_div (((hasDerivAt_id' _).const_add dd).fun_pow 3) (by positivity)).const_sub (1 / dd ^ 3)
  rw [hder.deriv]
  field_simp
  ring

end MeanSquareFieldOfANuclear
